import Mathlib

/-!
# Chip thickness in blade dicing: linear taper and local volume balance

A dicing blade with rim speed Vs cuts at feed Vf ≪ Vs. Its rim carries Cs active grits per unit area, each lifting an identical triangular chip of thickness h and base rs·h. The cut front is a circular arc; t is the angle from the blade's lowest point, u is t divided by its value at the top face, and x is cut depth divided by blade diameter.

Per unit front area and time, the grits remove the volume Cs·rs·Vs·h²/2 and the feed supplies Vf·sin t. A steady front equates them, giving the local-balance thickness h = √(2·Vf·sin t/(Cs·rs·Vs)). In a shallow cut, sin t ≈ 2√x·u, and the linear taper assumes instead h = h₀·u, with h₀² = 6·Vf·√x/(Cs·rs·Vs) from the total volume balance. Successive grits at spacing L = 2/(Cs·rs·h) cut the thickness Vf·L·sin t/Vs.
-/

open Real

namespace ChipThicknessInBladeDicingLinear

/-- For the linear taper in a shallow cut, the local removal Cs·rs·Vs·h₀²·u²/2 divided by the local supply 2·Vf·√x·u equals 3u/2. -/
theorem linear_taper_removal_to_supply_ratio (x u Cs rs Vs Vf : ℝ) (hx : 0 < x) (hu : 0 < u) (hCs : 0 < Cs) (hrs : 0 < rs)
    (hVs : 0 < Vs) (hVf : 0 < Vf) :
    Cs * rs * Vs * (6 * Vf * √x / (Cs * rs * Vs)) * u ^ 2 / 2 / (2 * Vf * √x * u) = 3 * u / 2 := by
  field_simp
  ring

/-- Where the local-balance thickness h is nonzero, inserting the grit spacing L = 2/(Cs·rs·h) into the normal advance between successive grits, Vf·L·sin t/Vs, returns the same thickness h. -/
theorem grit_spacing_reproduces_local_balance_thickness (t Cs rs Vs Vf : ℝ) (ht : 0 < t) (hCs : 0 < Cs) (hrs : 0 < rs) (hVs : 0 < Vs)
    (hVf : 0 < Vf) (hne : Cs * rs * √(2 * Vf * sin t / (Cs * rs * Vs)) ≠ 0) :
    Vf * sin t / Vs * 2 / (Cs * rs * √(2 * Vf * sin t / (Cs * rs * Vs))) = √(2 * Vf * sin t / (Cs * rs * Vs)) := by
  grind

end ChipThicknessInBladeDicingLinear
